import Mathlib

/-!
# Viscous strain rate and scaled Arrhenius relaxation rate of a cooled glass film

A glass film between rigid wafers is cooled at a constant rate q. It is modelled as a Maxwell body with shear viscosity et, under equibiaxial in-plane stress sg (tension positive) and zero normal stress. Its viscous strain rate is the deviatoric stress divided by 2·et. The relaxation time follows the Arrhenius law τ = τ₀·exp(H/(RT)), with molar activation enthalpy H, gas constant R and absolute temperature T. The reference temperature T* and the interval w are defined by q·τ(T*) = RT*²/H = w. The scaled temperature is x = (T − T*)/w, and ep = w/T* = RT*/H, so that T = T*(1 + ep·x). The scaled relaxation rate is r = w/(qτ) = τ(T*)/τ(T), so ln r = H/(RT*) − H/(RT).
-/

open Real

namespace ViscousStrainRateAndScaledArrhenius

/-- For a tensile stress sg and positive viscosity et, the in-plane deviatoric stress sg − 2·sg/3 divided by 2·et equals sg/(6·et). -/
theorem equibiaxial_viscous_strain_rate (sg et : ℝ) (hsg : 0 < sg) (het : 0 < et) :
    (sg - 2 * sg / 3) / (2 * et) = sg / (6 * et) := by
  ring

/-- For positive x and ep, the exponent of the scaled relaxation rate, (1 − 1/(1 + ep·x))/ep, equals x/(1 + ep·x). -/
theorem arrhenius_exponent_in_scaled_temperature (x ep : ℝ) (hx : 0 < x) (hep : 0 < ep) :
    (1 - 1 / (1 + ep * x)) / ep = x / (1 + ep * x) := by
  field_simp
  ring

/-- For positive x and ep, the exponent x/(1 + ep·x) equals the linear term x minus the correction ep·x²/(1 + ep·x). -/
theorem arrhenius_exponent_eq_linear_term_minus_correction (x ep : ℝ) (hx : 0 < x) (hep : 0 < ep) :
    x / (1 + ep * x) = x - ep * x ^ 2 / (1 + ep * x) := by
  field_simp
  ring

/-- At fixed positive x, the derivative of the scaled relaxation rate exp(x/(1 + ep·x)) with respect to ep, taken at ep = 0, is −x²·exp(x). -/
theorem scaled_rate_derivative_in_ep_at_zero (x : ℝ) (hx : 0 < x) (hne : 1 + 0 * x ≠ 0) :
    deriv (fun ep ↦ exp (x / (1 + ep * x))) 0 = (-x ^ 2) * exp x := by
  have hder : HasDerivAt (fun ep ↦ exp (x / (1 + ep * x))) _ 0 :=
    ((hasDerivAt_const _ x).fun_div (((hasDerivAt_id' _).mul_const x).const_add 1) (by positivity)).exp
  rw [hder.deriv]
  ring

end ViscousStrainRateAndScaledArrhenius
